import Mathlib

/-!
# Film thickness on a rotating wafer with an offset source

A small source deposits a film on a rotating wafer. Source and wafer planes are parallel, a distance h apart, and the source sits at distance s from the rotation axis, with its emission axis parallel to it. Emission is point-like with intensity per solid angle ∝ cosⁿθ, atoms fly without collisions, and sticking probability and film density are uniform. The emission rate and rotation speed are constant, over whole turns. The relative thickness is the thickness at distance r from the wafer centre divided by that at the centre, expanded in powers of r/h.

In the theorems, p = (n + 3)/2 and a = s²/h². The r² term vanishes at s = h/√p, that is, at a = 1/p. Kq = p⁴(p + 3)/(4(p + 1)³) is minus the coefficient of (r/h)⁴ at this offset.
-/

open Real

namespace FilmThicknessOnARotatingWafer

/-- The fourth-order coefficient of the relative thickness, evaluated at the offset s = h/√p and expressed for powers of r/h, equals −Kq. -/
theorem quartic_thickness_coefficient_at_flat_offset (p Kq : ℝ) (hp : 0 < p) (eKq : Kq = p ^ 4 * (p + 3) / (4 * (p + 1) ^ 3)) :
    (p * (p + 1) / 2 - p * (p + 1) * (p + 2) * (1 / (p + 1)) + p * (p + 1) * (p + 2) * (p + 3) * (1 / (p + 1)) ^ 2 / 4) * (p / (p + 1)) ^ 2 = -Kq := by
  subst eKq
  field_simp
  ring

/-- At s = h/√p, the coefficient p(pa − 1)/(1 + a)² of r²/h² in the relative thickness changes at the rate 2p³/(p + 1)² per relative change of the offset s. -/
theorem quadratic_coefficient_sensitivity_to_offset (p : ℝ) (hp : 0 < p) :
    2 * (1 / p) * deriv (fun a ↦ p * (p * a - 1) / (1 + a) ^ 2) (1 / p) = 2 * p ^ 3 / (p + 1) ^ 2 := by
  have hder : HasDerivAt (fun a ↦ p * (p * a - 1) / (1 + a) ^ 2) _ (1 / p) :=
    ((((hasDerivAt_id' _).const_mul p).sub_const 1).const_mul p).fun_div (((hasDerivAt_id' _).const_add 1).fun_pow 2) (by positivity)
  rw [hder.deriv]
  field_simp
  ring

/-- Kq divided by the sensitivity 2p³/(p + 1)² is p(p + 3)/(8(p + 1)). Multiplied by r_w²/h² for a wafer of radius r_w, this is the leading-order relative outward shift of the source from s = h/√p that makes edge and centre equally thick. -/
theorem relative_shift_matching_edge_to_centre (p Kq : ℝ) (hp : 0 < p) (eKq : Kq = p ^ 4 * (p + 3) / (4 * (p + 1) ^ 3)) :
    Kq * (p + 1) ^ 2 / (2 * p ^ 3) = p * (p + 3) / (8 * (p + 1)) := by
  subst eKq
  field_simp
  ring

end FilmThicknessOnARotatingWafer
